import Mathlib

/-!
# Stationary radius of a gallium droplet on a growing GaP wire

A GaP wire grows beneath a liquid gallium droplet, a spherical cap with fixed contact angle whose base radius r (initially r0) is the tip radius. Its volume is π·fs·r³/3, with shape factor fs; w is the volume per atom of liquid. Per unit time and tip area, the droplet captures J3 gallium and J5 phosphorus atoms from the gas; diffusion adds qs gallium atoms per unit time and perimeter length. These supplies are constant. Each captured phosphorus atom takes one gallium atom into the crystal. This balance gives the radius law dr/dt = (w/fs)(2·qs/r − Ds), where Ds = J5 − J3. Time is ts; for Ds < 0, ls = 2·qs/|Ds|. The inlet pressure ratio of phosphine to trimethylgallium is y, and J5/J3 = kk·y, where kk accounts for cracking, capture and molecular masses.
-/

open Real

namespace StationaryRadiusOfAGalliumDroplet

/-- The derivative with respect to r of the droplet's atom number π·fs·r³/(3w), multiplied by the rate dr/dt of the radius law, equals the net gallium gain πr²·J3 + 2πr·qs − πr²·J5. -/
theorem radius_law_reproduces_gallium_balance (r w qs J3 J5 fs : ℝ) (hr : 0 < r) (hw : 0 < w) (hqs : 0 < qs) (hJ3 : 0 < J3)
    (hJ5 : 0 < J5) (hfs : 0 < fs) :
    deriv (fun r ↦ π * fs * r ^ 3 / (3 * w)) r * w / fs * (2 * qs / r - (J5 - J3)) = π * r ^ 2 * J3 + 2 * π * r * qs - π * r ^ 2 * J5 := by
  have hder : HasDerivAt (fun r ↦ π * fs * r ^ 3 / (3 * w)) _ r :=
    (((hasDerivAt_id' _).fun_pow 3).const_mul (π * fs)).div_const (3 * w)
  rw [hder.deriv]
  field_simp
  ring

/-- For Ds > 0, the rate of the radius law equals (Rs/τ)(Rs − r)/r, with stationary radius Rs = 2·qs/Ds and relaxation time τ = 2·qs·fs/(w·Ds²). -/
theorem radius_law_in_relaxation_form (r w qs Ds fs : ℝ) (hr : 0 < r) (hw : 0 < w) (hqs : 0 < qs) (hDs : 0 < Ds) (hfs : 0 < fs) :
    w / fs * (2 * qs / r - Ds) = 2 * qs / Ds / (2 * qs * fs / (w * Ds ^ 2)) * (2 * qs / Ds - r) / r := by
  field_simp

/-- For Ds > 0, the derivative with respect to r of the rate of the radius law, taken at the stationary radius 2·qs/Ds, is −w·Ds²/(2·qs·fs), that is, −1/τ. -/
theorem slope_of_radius_rate_at_stationary_radius (w qs Ds fs : ℝ) (hw : 0 < w) (hqs : 0 < qs) (hDs : 0 < Ds) (hfs : 0 < fs) :
    deriv (fun r ↦ w / fs * (2 * qs / r - Ds)) (2 * qs / Ds) = (-w) * Ds ^ 2 / (2 * qs * fs) := by
  have hder : HasDerivAt (fun r ↦ w / fs * (2 * qs / r - Ds)) _ (2 * qs / Ds) :=
    (((hasDerivAt_const _ (2 * qs)).fun_div (hasDerivAt_id' _) (by positivity)).sub_const Ds).const_mul (w / fs)
  rw [hder.deriv]
  field_simp
  ring

/-- At positive times, the radius r = √(r0² + 4·w·qs·ts/fs) satisfies dr/dt = (w/fs)·2·qs/r, the radius law at the threshold Ds = 0. -/
theorem square_root_swelling_solves_threshold_radius_law (r0 w qs fs ts : ℝ) (hr0 : 0 < r0) (hw : 0 < w) (hqs : 0 < qs) (hfs : 0 < fs)
    (hts : 0 < ts) :
    deriv (fun ts ↦ √(r0 ^ 2 + 4 * w * qs * ts / fs)) ts = w / fs * 2 * qs / √(r0 ^ 2 + 4 * w * qs * ts / fs) := by
  have hder : HasDerivAt (fun ts ↦ √(r0 ^ 2 + 4 * w * qs * ts / fs)) _ ts :=
    ((((hasDerivAt_id' _).const_mul (4 * w * qs)).div_const fs).const_add (r0 ^ 2)).sqrt (by positivity)
  rw [hder.deriv]
  ring

/-- The expression r − r0 − ls·log((r + ls)/(r0 + ls)), which is the swelling time for Ds < 0 up to the constant factor fs/(w·|Ds|), has the derivative r/(r + ls) with respect to r. -/
theorem derivative_of_scaled_swelling_time_below_threshold (r r0 ls : ℝ) (hr : 0 < r) (hr0 : 0 < r0) (hls : 0 < ls) :
    deriv (fun r ↦ r - r0 - ls * log ((r + ls) / (r0 + ls))) r = r / (r + ls) := by
  have hder : HasDerivAt (fun r ↦ r - r0 - ls * log ((r + ls) / (r0 + ls))) _ r :=
    ((hasDerivAt_id' _).sub_const r0).fun_sub (((((hasDerivAt_id' _).add_const ls).div_const (r0 + ls)).log (by positivity)).const_mul ls)
  rw [hder.deriv]
  field_simp
  ring

/-- For kk·y ≠ 1, the factor (y − 1)/(kk·y − 1) equals 1/kk + (1 − kk)/(kk·(kk·y − 1)). Where both radii exist, this factor is the stationary radius divided by the one obtained from wrongly setting J5/J3 = y. -/
theorem radius_error_factor_decomposition (y kk : ℝ) (hy : 0 < y) (hkk : 0 < kk) (hne : kk * y - 1 ≠ 0)
    (hne1 : kk * (kk * y - 1) ≠ 0) :
    (y - 1) / (kk * y - 1) = 1 / kk + (1 - kk) / (kk * (kk * y - 1)) := by
  grind

end StationaryRadiusOfAGalliumDroplet
